import Mathlib

/-!
# Glass-transition temperature and scan rate for a Vogel–Fulcher–Tammann liquid

An undercooled liquid with one relaxation time τ(T) is scanned at rate q without changing phase. Its glass transition is assumed to occur where qτ has a fixed value. τ follows the Vogel–Fulcher–Tammann (VFT) law ln(τ/τ∞) = Ba/(T − Va), with absolute temperature T, high-temperature limit τ∞, Ba = na²·Ta·ln(10)/ma and Va = Ta·(1 − na/ma).

A reference scan of rate qᵣ has transition temperature Ta, where the fragility index is ma, and na = log₁₀(τ(Ta)/τ∞). A scan faster by xa = log₁₀(q/qᵣ) decades has transition temperature Tgx. The local fragility index is mloc = −T·d(log₁₀τ)/dT, and thloc = −1/(d(ln τ)/dT) is the temperature interval over which the tangent to ln τ changes by one. The differentiation variable y is 1/T for the activation energy and Ta/T for the reference fragility. In Lean, log is the natural logarithm.
-/

open Real

namespace GlassTransitionTemperatureAndScanRate

/-- For the VFT law, the slope of ln τ against 1/T, which is the apparent activation energy divided by the gas constant, equals ln(10)·mloc·T. -/
theorem vft_activation_energy_from_local_fragility (T Ta ma na mloc : ℝ) (hT : 0 < T) (hTa : 0 < Ta) (hma : 0 < ma) (hna : 0 < na)
    (hne : log 10 ≠ 0) (hne1 : T - Ta * (1 - na / ma) ≠ 0)
    (hne2 : 1 / (1 / T) - Ta * (1 - na / ma) ≠ 0)
    (emloc : mloc = (-T) * deriv (fun T ↦ na ^ 2 * Ta * log 10 / ma / (T - Ta * (1 - na / ma))) T / log 10) :
    deriv (fun y ↦ na ^ 2 * Ta * log 10 / ma / (1 / y - Ta * (1 - na / ma))) (1 / T) = log 10 * mloc * T := by
  subst emloc
  have hder1 : HasDerivAt (fun y ↦ na ^ 2 * Ta * log 10 / ma / (1 / y - Ta * (1 - na / ma))) _ (1 / T) :=
    (hasDerivAt_const _ (na ^ 2 * Ta * log 10 / ma)).fun_div (((hasDerivAt_const _ 1).fun_div (hasDerivAt_id' _) (by positivity)).sub_const (Ta * (1 - na / ma))) (by positivity)
  have hder2 : HasDerivAt (fun T ↦ na ^ 2 * Ta * log 10 / ma / (T - Ta * (1 - na / ma))) _ T :=
    (hasDerivAt_const _ (na ^ 2 * Ta * log 10 / ma)).fun_div ((hasDerivAt_id' _).sub_const (Ta * (1 - na / ma))) hne1
  rw [hder1.deriv, hder2.deriv]
  field_simp
  ring

/-- For the VFT law, the temperature interval thloc over which the tangent to ln τ changes by one equals (T − Va)²/Ba. -/
theorem vft_temperature_interval_of_log_relaxation_time (T Ta ma na Ba Va thloc : ℝ) (hT : 0 < T) (hTa : 0 < Ta) (hma : 0 < ma) (hna : 0 < na)
    (hne : deriv (fun T ↦ na ^ 2 * Ta * log 10 / ma / (T - Ta * (1 - na / ma))) T ≠ 0)
    (hne1 : T - Ta * (1 - na / ma) ≠ 0) (hne2 : Ba ≠ 0)
    (eBa : Ba = na ^ 2 * Ta * log 10 / ma) (eVa : Va = Ta * (1 - na / ma))
    (ethloc : thloc = (-1) / deriv (fun T ↦ na ^ 2 * Ta * log 10 / ma / (T - Ta * (1 - na / ma))) T) :
    thloc = (T - Va) ^ 2 / Ba := by
  subst ethloc eVa eBa
  have hder : HasDerivAt (fun T ↦ na ^ 2 * Ta * log 10 / ma / (T - Ta * (1 - na / ma))) _ T :=
    (hasDerivAt_const _ (na ^ 2 * Ta * log 10 / ma)).fun_div ((hasDerivAt_id' _).sub_const (Ta * (1 - na / ma))) hne1
  rw [hder.deriv]
  field_simp
  ring

/-- For the VFT law with Ba and Va expressed through Ta, ma and na, the slope of log₁₀τ against Ta/T at T = Ta equals ma. -/
theorem vft_fragility_at_reference_temperature (Ta ma na : ℝ) (hTa : 0 < Ta) (hma : 0 < ma) (hna : 0 < na) (hne : log 10 ≠ 0)
    (hne1 : Ta / 1 - Ta * (1 - na / ma) ≠ 0) :
    deriv (fun y ↦ na ^ 2 * Ta * log 10 / ma / (Ta / y - Ta * (1 - na / ma))) 1 / log 10 = ma := by
  have hder : HasDerivAt (fun y ↦ na ^ 2 * Ta * log 10 / ma / (Ta / y - Ta * (1 - na / ma))) _ 1 :=
    (hasDerivAt_const _ (na ^ 2 * Ta * log 10 / ma)).fun_div (((hasDerivAt_const _ Ta).fun_div (hasDerivAt_id' _) (by positivity)).sub_const (Ta * (1 - na / ma))) (by positivity)
  rw [hder.deriv]
  grind

/-- At the temperature Tgx = Ta + (Ta/ma)·xa/(1 − xa/na), the VFT law gives log₁₀(τ/τ∞) = na − xa, so the relaxation time is xa decades below its reference value. -/
theorem vft_relaxation_time_at_shifted_transition (Ta ma na xa Tgx : ℝ) (hTa : 0 < Ta) (hma : 0 < ma) (hna : 0 < na) (hxa : 0 < xa)
    (hne : 1 - xa / na ≠ 0) (hne1 : log 10 ≠ 0) (hne2 : Tgx - Ta * (1 - na / ma) ≠ 0)
    (eTgx : Tgx = Ta + Ta / ma * xa / (1 - xa / na)) :
    na ^ 2 * Ta * log 10 / ma / (Tgx - Ta * (1 - na / ma)) / log 10 = na - xa := by
  subst eTgx
  grind

/-- The derivative of the transition temperature Ta + (Ta/ma)·xa/(1 − xa/na) with respect to xa, the shift per decade of scan rate, equals Ta/(ma·(1 − xa/na)²). -/
theorem vft_transition_shift_per_decade (Ta ma na xa : ℝ) (hTa : 0 < Ta) (hma : 0 < ma) (hna : 0 < na) (hxa : 0 < xa)
    (hne : 1 - xa / na ≠ 0) (hne1 : ma * (1 - xa / na) ^ 2 ≠ 0) :
    deriv (fun xa ↦ Ta + Ta / ma * xa / (1 - xa / na)) xa = Ta / (ma * (1 - xa / na) ^ 2) := by
  have hder : HasDerivAt (fun xa ↦ Ta + Ta / ma * xa / (1 - xa / na)) _ xa :=
    (((hasDerivAt_id' _).const_mul (Ta / ma)).fun_div (((hasDerivAt_id' _).div_const na).const_sub 1) hne).const_add Ta
  rw [hder.deriv]
  field_simp
  ring

/-- In the Arrhenius case na = ma, the VFT expression for the transition temperature reduces to Ta/(1 − xa/ma). -/
theorem arrhenius_transition_temperature (Ta ma xa : ℝ) (hTa : 0 < Ta) (hma : 0 < ma) (hxa : 0 < xa) (hne : 1 - xa / ma ≠ 0) :
    Ta + Ta / ma * xa / (1 - xa / ma) = Ta / (1 - xa / ma) := by
  grind

end GlassTransitionTemperatureAndScanRate
